import Mathlib

/-!
# SU(4) spin-orbital model: Casimir operator, singlet pair correlations and the chain integrand

Electrons with spin and two degenerate orbitals (four flavours) occupy L sites, one per site. Flavour-conserving, flavour-independent hopping t, on-site repulsion U ≫ |t| and zero Hund coupling give the SU(4)-symmetric H = (2t²/U)Σ(Pᵢⱼ−1), summed over bonds. The flavour exchange Pᵢⱼ is the product of spin exchange Pˢᵢⱼ and orbital exchange Pᵀᵢⱼ; S and T denote spin and orbital pseudospin.

All variables are real. Q is Σ⟨Pᵢⱼ⟩ over all site pairs. q is ⟨Pᵢⱼ⟩ for one pair in an SU(4) singlet; the pair's density matrix is uniform within the 10 symmetric and within the 6 antisymmetric states. For three consecutive sites, u1 = ⟨Pˢ₁₂+Pˢ₂₃⟩ and v1 = ⟨Pˢ₁₂−Pˢ₂₃⟩/√3; u2 and v2 are their orbital counterparts. y is the integration variable in Sutherland's ground-state bond average for the infinite chain, taken as given: ⟨P⟩ = 1−2∫₀¹(1−y³)/(1−y⁴)dy.
-/

open Real

namespace SuSpinOrbitalModelCasimirOperator

/-- In the average of the SU(4) Casimir operator, the on-site part 15L and the contributions 2(4⟨Pᵢⱼ⟩ − 1) of the L(L − 1)/2 pairs add up to L(16 − L) + 8Q. -/
theorem casimir_terms_collected (L Q : ℝ) :
    15 * L + 2 * (4 * Q - L * (L - 1) / 2) = L * (16 - L) + 8 * Q := by
  ring

/-- The weights (1 + q)/2 and (1 − q)/2 of the symmetric and antisymmetric pair spaces add up to 1. -/
theorem pair_weights_sum_to_one (q : ℝ) :
    (1 + q) / 2 + (1 - q) / 2 = 1 := by
  ring

/-- The symmetric weight (1 + q)/2 minus the antisymmetric weight (1 − q)/2 equals the average flavour exchange q. -/
theorem pair_weights_differ_by_exchange_average (q : ℝ) :
    (1 + q) / 2 - (1 - q) / 2 = q := by
  ring

/-- The symmetric weight (1 + q)/2 times 4/5, the mean of Pˢ over the symmetric states, equals 2(1 + q)/5. This is ⟨Pˢ⟩ in a singlet, as the antisymmetric states contribute zero. -/
theorem singlet_spin_exchange_average (q : ℝ) :
    (1 + q) / 2 * (4 / 5) = 2 * (1 + q) / 5 := by
  ring

/-- The means of Sᵢ·Sⱼ over the symmetric and antisymmetric states, 3/20 and −1/4, weighted with (1 + q)/2 and (1 − q)/2, give the spin correlation (4q − 1)/20. -/
theorem singlet_spin_correlation (q : ℝ) :
    (1 + q) / 2 * (3 / 20) + (1 - q) / 2 * ((-1) / 4) = (4 * q - 1) / 20 := by
  ring

/-- The means of (Sᵢ·Sⱼ)(Tᵢ·Tⱼ) over the symmetric and antisymmetric states, 9/80 and −3/16, weighted with (1 + q)/2 and (1 − q)/2, give the mixed correlation 3(4q − 1)/80. -/
theorem singlet_mixed_spin_orbital_correlation (q : ℝ) :
    (1 + q) / 2 * (9 / 80) + (1 - q) / 2 * ((-3) / 16) = 3 * (4 * q - 1) / 80 := by
  ring

/-- With ⟨Pˢ⟩ and ⟨Pᵀ⟩ both equal to the singlet value ((1 + q)/2)·(4/5), their mean-field product is 4(1 + q)²/25. -/
theorem singlet_mean_field_product_of_averages (q : ℝ) :
    ((1 + q) / 2 * (4 / 5)) ^ 2 = 4 * (1 + q) ^ 2 / 25 := by
  ring

/-- For a product of a spin state and an orbital state, the sum ⟨Pˢ₁₂⟩⟨Pᵀ₁₂⟩ + ⟨Pˢ₂₃⟩⟨Pᵀ₂₃⟩ over two adjacent bonds, with spin averages (u1 ± √3·v1)/2 and orbital averages (u2 ± √3·v2)/2, equals (u1·u2 + 3·v1·v2)/2. -/
theorem product_state_two_bond_exchange_sum (u1 v1 u2 v2 : ℝ) :
    (u1 + √3 * v1) * (u2 + √3 * v2) / 4 + (u1 - √3 * v1) * (u2 - √3 * v2) / 4 = (u1 * u2 + 3 * v1 * v2) / 2 := by
  grind

/-- For y > 0, (1 − y³)(1 + y)(1 + y²) = (1 − y⁴)(1 + y + y²). This is the cross-multiplied form of the reduction of the chain integrand (1 − y³)/(1 − y⁴) to (1 + y + y²)/((1 + y)(1 + y²)). -/
theorem chain_integrand_reduction_cross_multiplied (y : ℝ) (hy : 0 < y) :
    (1 - y ^ 3) * (1 + y) * (1 + y ^ 2) = (1 - y ^ 4) * (1 + y + y ^ 2) := by
  ring

/-- For y > 0, the reduced chain integrand (1 + y + y²)/((1 + y)(1 + y²)) equals half the sum of 1/(1 + y) and (1 + y)/(1 + y²). -/
theorem chain_integrand_partial_fractions (y : ℝ) (hy : 0 < y) :
    (1 + y + y ^ 2) / ((1 + y) * (1 + y ^ 2)) = (1 / (1 + y) + (1 + y) / (1 + y ^ 2)) / 2 := by
  field_simp
  ring

end SuSpinOrbitalModelCasimirOperator
